import Mathlib

/-!
# Thickness variation of a wafer ground on a conical chuck

A wafer turns on a conical chuck while a tiltable cup wheel with a thin, flat rim grinds it. The rim passes over the cone's apex, which lies on the rotation axis. Chuck and wheel are rigid, the wafer's lower face follows the cone, clamping leaves the thickness unchanged, the wafer is cut at every radius, and slopes are kept to first order.

RR is the rim radius and gg the downward slope of the chuck surface away from the apex. In the circle equation, rr is the distance of a rim point from the rotation axis; in the thickness variation, rr is the wafer radius, less than 2·RR. The numbers a2, a1 and a0c are the coefficients of u², u and 1 in a cubic P(u) with leading coefficient 1, where u is the distance from the axis divided by the wafer radius.
-/

open Real

namespace ThicknessVariationOfAWaferGround

/-- Seen from above, the coordinates x = rr²/(2·RR) and y² = rr²·(1 − rr²/(4·RR²)) satisfy the equation of the wheel rim, (x − RR)² + y² = RR². -/
theorem rim_point_satisfies_circle_equation (rr RR : ℝ) (hrr : 0 < rr) (hRR : 0 < RR) :
    (rr ^ 2 / (2 * RR) - RR) ^ 2 + rr ^ 2 * (1 - rr ^ 2 / (4 * RR ^ 2)) = RR ^ 2 := by
  field_simp
  ring

/-- For P(u) = u³ + a2·u² + a1·u + a0c, the combination (16/3)·[P(1) − 2P(3/4) + 2P(1/4) − P(0)] equals 1, whatever the values of a2, a1 and a0c. -/
theorem four_point_combination_of_monic_cubic_eq_one (a2 a1 a0c : ℝ) :
    16 / 3 * (1 ^ 3 + a2 * 1 ^ 2 + a1 * 1 + a0c - 2 * ((3 / 4) ^ 3 + a2 * (3 / 4) ^ 2 + a1 * (3 / 4) + a0c) + 2 * ((1 / 4) ^ 3 + a2 * (1 / 4) ^ 2 + a1 * (1 / 4) + a0c) - (0 ^ 3 + a2 * 0 ^ 2 + a1 * 0 + a0c)) = 1 := by
  ring

/-- The leading-order expression for the least total thickness variation, gg·rr·ε²/32 with ε = rr/(2·RR), equals gg·rr³/(128·RR²). -/
theorem leading_order_thickness_variation_in_radii (rr RR gg : ℝ) (hrr : 0 < rr) (hRR : 0 < RR) (hgg : 0 < gg) :
    gg * rr * (rr / (2 * RR)) ^ 2 / 32 = gg * rr ^ 3 / (128 * RR ^ 2) := by
  ring

end ThicknessVariationOfAWaferGround
